import Mathlib

/-!
# Barber's law for the surface critical exponents of an ordering alloy

A binary alloy filling a half-space orders continuously at Tc, its surface at the same temperature; t = (T − Tc)/Tc. The singular bulk and surface free energies are assumed to scale as |t|^(2−al) and |t|^(2−al−n), where al is the specific-heat exponent and n the correlation-length exponent. A bulk field h enters as h|t|^(−Db), a top-layer field h₁ as h₁|t|^(−Ds).

The singular susceptibilities vary as |t|^(−γ) (bulk), |t|^(−γ₁) (top layer responding to h) and |t|^(−γ₁₁) (top layer responding to h₁). Differentiating the free energies gives γ = 2Db − (2−al), γ₁ = Db + Ds − (2−al−n) and γ₁₁ = 2Ds − (2−al−n).

In d dimensions, critical correlations are assumed to decay as r^(−(d−2+η)), with η = eb in the bulk, ep along the surface and η⊥ between surface and interior. Integrating them gives γ = n(2−eb), γ₁ = n(2−η⊥) and γ₁₁ = n(1−ep). The theorems take these expressions as given.
-/

open Real

namespace BarberSLawForTheSurface

/-- With γ, γ₁ and γ₁₁ expressed through the positive free-energy exponents al, n, Db and Ds, Barber's law 2γ₁ − γ₁₁ = γ + n holds. -/
theorem barber_law_from_free_energy_exponents (al n Db Ds : ℝ) (hal : 0 < al) (hn : 0 < n) (hDb : 0 < Db) (hDs : 0 < Ds) :
    2 * (Db + Ds - (2 - al - n)) - (2 * Ds - (2 - al - n)) = 2 * Db - (2 - al) + n := by
  ring

/-- With γ, γ₁ and γ₁₁ expressed through the correlation exponents and n > 0, taking η⊥ to be the mean (eb + ep)/2 of the bulk and surface values satisfies Barber's law 2γ₁ − γ₁₁ = γ + n. -/
theorem barber_law_holds_for_mean_correlation_exponent (n eb ep : ℝ) (hn : 0 < n) :
    2 * n * (2 - (eb + ep) / 2) - n * (1 - ep) = n * (2 - eb) + n := by
  ring

end BarberSLawForTheSurface
